import Mathlib

/-!
# Frozen and corrected drift moves for a harmonic oscillator with a Gaussian guide

Walkers sample a harmonic oscillator (ħ=1, mass-weighted coordinate x, potential om²x²/2) in imaginary time. The guide ψ=exp(−al·x²/2) gives drift −al·x and local energy al/2+kap·x²/2, where kap=om²−al².

A move with time step t takes x to a Gaussian-distributed y with mean a·x and variance w. The frozen-drift move has a=aF=1−al·t and w=t. The corrected move has a=aC=1−al·t+al²t²/2 and w=wC=t−al·t², positive for al·t<1. The ratio ρ of the flux x→y to the flux y→x, starting from ψ², equals 1 under detailed balance.

Half weights before and after the move each add bb=t·kap/2 to p in a population exp(−p·x²/2). The settled p solves p²−Bp−D=0, with B=(1−a²)/w and D=bb²+bb(1+a²)/w; these expressions are taken as premises. DF is D for the frozen move, BC and DC are B and D for the corrected move, and Br and Dr are their rewritten forms.
-/

open Real

namespace FrozenAndCorrectedDriftMovesFor

/-- For the frozen move, the exponents of the Gaussian kernels and of ψ² combine to ln ρ = al²·t·(y² − x²)/2. -/
theorem frozen_move_log_flux_ratio (x y al t aF : ℝ) (hal : 0 < al) (ht : 0 < t) (eaF : aF = 1 - al * t) :
    (-(y - aF * x) ^ 2) / (2 * t) - al * x ^ 2 + (x - aF * y) ^ 2 / (2 * t) + al * y ^ 2 = al ^ 2 * t * (y ^ 2 - x ^ 2) / 2 := by
  subst eaF
  field_simp
  ring

/-- For the corrected move with wC ≠ 0, the exponents of the Gaussian kernels and of ψ² combine to ln ρ = (al − (1 − aC²)/(2wC))·(y² − x²). -/
theorem corrected_move_log_flux_ratio (x y al t aC wC : ℝ) (hal : 0 < al) (ht : 0 < t) (hne : 2 * wC ≠ 0)
    (eaC : aC = 1 - al * t + al ^ 2 * t ^ 2 / 2) (ewC : wC = t - al * t ^ 2) :
    (-(y - aC * x) ^ 2) / (2 * wC) - al * x ^ 2 + (x - aC * y) ^ 2 / (2 * wC) + al * y ^ 2 = (al - (1 - aC ^ 2) / (2 * wC)) * (y ^ 2 - x ^ 2) := by
  subst ewC eaC
  ring

end FrozenAndCorrectedDriftMovesFor
